import Mathlib

/-!
# Frequency variance of product and GHZ states in a dephasing atomic clock

A clock has n two-level atoms with angular detuning w from the laser. Each atom dephases independently, its coherence decaying as exp(−g·t). The total time Tt is divided into Tt/t interrogations of duration t; preparation and readout are perfect and instantaneous. Groups of k atoms share one signal: k = 1 for the product state, k = n for the GHZ state. A signal has contrast C = exp(−k·g·t) and phase θ = k·w·t + ph, where ph is a known readout phase. Its two outcomes have probabilities pp = (1 + C·cos θ)/2 and 1 − pp, and Fi = (∂pp/∂w)²/(pp·(1 − pp)) is its Fisher information about w. With (n/k)·(Tt/t) independent signals at θ = π/2, the Cramér–Rao variance of w is Vk = exp(2·k·g·t)/(n·k·Tt·t). The theorems take these expressions for pp, Fi and Vk as premises.
-/

open Real

namespace FrequencyVarianceOfProductAndGhz

/-- The Fisher information of one signal about the detuning is k²·t²·C²·sin²θ/(1 − C²·cos²θ), where θ = k·w·t + ph, provided the denominators are nonzero. -/
theorem fisher_information_of_one_signal (t w C k ph pp Fi : ℝ) (ht : 0 < t) (hw : 0 < w) (hC : 0 < C) (hk : 0 < k)
    (hne : pp * (1 - pp) ≠ 0) (hne1 : 1 - C ^ 2 * (cos (k * w * t + ph)) ^ 2 ≠ 0)
    (epp : pp = (1 + C * cos (k * w * t + ph)) / 2)
    (eFi : Fi = (deriv (fun w ↦ (1 + C * cos (k * w * t + ph)) / 2) w) ^ 2 / (pp * (1 - pp))) :
    Fi = k ^ 2 * t ^ 2 * C ^ 2 * (sin (k * w * t + ph)) ^ 2 / (1 - C ^ 2 * (cos (k * w * t + ph)) ^ 2) := by
  subst eFi epp
  have hder : HasDerivAt (fun w ↦ (1 + C * cos (k * w * t + ph)) / 2) _ w :=
    ((((((hasDerivAt_id' _).const_mul k).mul_const t).add_const ph).cos.const_mul C).const_add 1).div_const 2
  rw [hder.deriv]
  grind

/-- At fixed total time, the derivative of the variance Vk with respect to the interrogation time t is (2·k·g − 1/t)·Vk. -/
theorem variance_derivative_in_interrogation_time (t g k n Tt Vk : ℝ) (ht : 0 < t) (hg : 0 < g) (hk : 0 < k) (hn : 0 < n) (hTt : 0 < Tt)
    (eVk : Vk = exp (2 * k * g * t) / (n * k * Tt * t)) :
    deriv (fun t ↦ exp (2 * k * g * t) / (n * k * Tt * t)) t = (2 * k * g - 1 / t) * Vk := by
  subst eVk
  have hder : HasDerivAt (fun t ↦ exp (2 * k * g * t) / (n * k * Tt * t)) _ t :=
    ((hasDerivAt_id' _).const_mul (2 * k * g)).exp.fun_div ((hasDerivAt_id' _).const_mul (n * k * Tt)) (by positivity)
  rw [hder.deriv]
  field_simp

/-- At the interrogation time t = 1/(2·k·g), the variance equals 2·e·g/(n·Tt), with e = exp 1. This value does not depend on the number k of atoms sharing a signal. -/
theorem variance_at_stationary_time_independent_of_group_size (g k n Tt : ℝ) (hg : 0 < g) (hk : 0 < k) (hn : 0 < n) (hTt : 0 < Tt) :
    exp (2 * k * g * (1 / (2 * k * g))) / (n * k * Tt * (1 / (2 * k * g))) = 2 * exp 1 * g / (n * Tt) := by
  field_simp

end FrequencyVarianceOfProductAndGhz
